import Mathlib

/-!
# Silane fraction and depletion in a stirred silane–hydrogen plasma

A plasma reactor is fed with silane and hydrogen and consumes silane through the net reaction SiH₄ → Si(film) + 2 H₂. The gas is stirred and in steady state, the pump removes both species without preference, and only SiH₄ and H₂ are counted as gas molecules. The symbol c is the mole fraction of silane in the feed, and D is the depletion, the fraction of the fed silane molecules that the reaction consumes. Under these premises the mole fraction of silane in the plasma is c(1 − D)/(1 + cD). With the plasma off, it is c.
-/

open Real

namespace SilaneFractionAndDepletionInA

/-- The derivative of the silane mole fraction c(1 − D)/(1 + cD) with respect to the depletion D, at fixed feed fraction c, is −c(1 + c)/(1 + cD)². -/
theorem deriv_silane_fraction_wrt_depletion (c D : ℝ) (hc : 0 < c) (hD : 0 < D) :
    deriv (fun D ↦ c * (1 - D) / (1 + c * D)) D = (-c) * (1 + c) / (1 + c * D) ^ 2 := by
  have hder : HasDerivAt (fun D ↦ c * (1 - D) / (1 + c * D)) _ D :=
    (((hasDerivAt_id' _).const_sub 1).const_mul c).fun_div (((hasDerivAt_id' _).const_mul c).const_add 1) (by positivity)
  rw [hder.deriv]
  ring

/-- The fractional drop in silane partial pressure between plasma off and plasma on at the same total pressure, 1 − (1 − D)/(1 + cD), equals D(1 + c)/(1 + cD). -/
theorem silane_partial_pressure_drop_eq (c D : ℝ) (hc : 0 < c) (hD : 0 < D) :
    1 - (1 - D) / (1 + c * D) = D * (1 + c) / (1 + c * D) := by
  field_simp
  ring

end SilaneFractionAndDepletionInA
